import Mathlib

/-!
# Electron-phonon scattering between two Fermi points

A metal conducts along one axis, and its Fermi surface consists of two points with velocities +v and −v. D0 is the total density of states per spin at the chemical potential, half of it at each point. Every electronic transition absorbs or emits a phonon of the same energy w₀. The electron-phonon coupling has magnitude gs for transitions within a point and go for transitions between opposite points, so that gs² and go² are the squared couplings. A force along the axis shifts the electron distribution at each point in proportion to the velocity there and to a time t(ε), which depends on the electron energy ε. The symbols t1 and t2 are the values of this time at ε and at ε + w₀.
-/

open Real

namespace ElectronPhononScatteringBetweenTwoFermi

/-- The sum over transitions within and between the two Fermi points, weighted by the squared velocity change, gives the transport Eliashberg function a total weight of D0·go² at the phonon energy. The coupling gs within a point drops out. -/
theorem transport_spectral_weight_eq_density_mul_interpoint_coupling_sq (gs go v D0 : ℝ) (hgs : 0 < gs) (hgo : 0 < go) (hv : 0 < v) (hD0 : 0 < D0) :
    (D0 / 2) ^ 2 * (2 * gs ^ 2 * (v - v) ^ 2 + 2 * go ^ 2 * (v + v) ^ 2) / (2 * v ^ 2 * D0) = D0 * go ^ 2 := by
  field_simp
  ring

/-- For absorption at ε and the reverse emission at ε + w₀, the quadratic form of the collision operator, without its common prefactor, equals gs² times the squared difference of t1 and t2 plus go² times their squared sum. -/
theorem collision_quadratic_form_eq_sum_of_squares (gs go t1 t2 : ℝ) (hgs : 0 < gs) (hgo : 0 < go) (ht1 : 0 < t1) (ht2 : 0 < t2) :
    (gs ^ 2 + go ^ 2) * (t1 ^ 2 + t2 ^ 2) - 2 * (gs ^ 2 - go ^ 2) * t1 * t2 = gs ^ 2 * (t1 - t2) ^ 2 + go ^ 2 * (t1 + t2) ^ 2 := by
  ring

end ElectronPhononScatteringBetweenTwoFermi
